import Mathlib

/-!
# Surface reaction and mass transport in series at a rotating disk electrode

A dilute, uncharged reactant is carried to a rotating disk electrode by a steady laminar flow and is consumed there by an irreversible first-order reaction. The bulk concentration is cs, and csurf is the concentration in the liquid at the electrode surface. The rate constant kk, taken at a fixed electrode potential, gives the molar flux consumed per unit area as kk * csurf. The mass-transfer coefficient mm gives the molar flux supplied per unit area as mm * (cs - csurf). The quantities kk, mm and cs are positive, and the surface concentration is given as csurf = mm * cs / (kk + mm).
-/

open Real

namespace SurfaceReactionAndMassTransportIn

/-- At the given surface concentration, the flux consumed by the reaction equals the flux supplied by mass transport. -/
theorem consumed_flux_eq_supplied_flux (kk mm cs csurf : ℝ) (hkk : 0 < kk) (hmm : 0 < mm) (hcs : 0 < cs)
    (ecsurf : csurf = mm * cs / (kk + mm)) :
    kk * csurf = mm * (cs - csurf) := by
  subst ecsurf
  field_simp
  ring

/-- The reciprocal of the consumed flux is the sum of two reciprocals. One belongs to the reaction flux with the bulk concentration at the surface, the other to the transport flux with zero concentration at the surface. -/
theorem reciprocal_flux_eq_kinetic_add_transport (kk mm cs csurf : ℝ) (hkk : 0 < kk) (hmm : 0 < mm) (hcs : 0 < cs)
    (ecsurf : csurf = mm * cs / (kk + mm)) :
    1 / (kk * csurf) = 1 / (kk * cs) + 1 / (mm * cs) := by
  subst ecsurf
  field_simp
  ring

end SurfaceReactionAndMassTransportIn
